import Mathlib

/-!
# Oxygen coordination in oxides: surface layer, variance bound and oxygen removal

In an oxide, the coordination number of an oxygen atom is the number of cations bonded to it, where a cation and an oxygen atom count as bonded if their distance is below a cutoff. The mean over all oxygen atoms is m, and k is the whole number with k ≤ m < k + 1.

For counting in a cubic window cut out of a larger solid, L is the edge of the cube and r the largest cutoff, with L > 2r.

For oxygen deficiency, nox is the number of oxygen atoms per formula unit before removal, d the number removed per formula unit (d < nox), and qv the mean coordination number of the removed atoms. All other bonds stay as they are, so the mean after removal is (nox·m − qv·d)/(nox − d).
-/

open Real

namespace OxygenCoordinationInOxidesSurfaceLayer

/-- The part of a cube of edge L that lies within r of a face has the volume L³ − (L − 2r)³, which equals 6L²r − 12Lr² + 8r³. -/
theorem cube_surface_layer_volume (r L : ℝ) (hr : 0 < r) (hL : 0 < L) :
    L ^ 3 - (L - 2 * r) ^ 3 = 6 * L ^ 2 * r - 12 * L * r ^ 2 + 8 * r ^ 3 := by
  ring

/-- Subtracting m² from (2k + 1)m − k(k + 1), the lower bound on the mean square of the oxygen coordination number, gives (m − k)(k + 1 − m), the lower bound on the variance. -/
theorem coordination_variance_bound_factorised (m k : ℝ) (hm : 0 < m) (hk : 0 < k) :
    (2 * k + 1) * m - k * (k + 1) - m ^ 2 = (m - k) * (k + 1 - m) := by
  ring

/-- Removing d oxygen atoms of mean coordination number qv per formula unit changes the mean oxygen coordination number by d(m − qv)/(nox − d). -/
theorem mean_coordination_change_on_oxygen_removal (nox m qv d : ℝ) (hnox : 0 < nox) (hm : 0 < m) (hqv : 0 < qv) (hd : 0 < d)
    (hne : nox - d ≠ 0) :
    (nox * m - qv * d) / (nox - d) - m = d * (m - qv) / (nox - d) := by
  field_simp
  ring

/-- The derivative of the mean oxygen coordination number with respect to the removed amount d, taken at d = 0, is (m − qv)/nox. -/
theorem deriv_mean_coordination_at_zero_removal (nox m qv : ℝ) (hnox : 0 < nox) (hm : 0 < m) (hqv : 0 < qv) (hne : nox - 0 ≠ 0) :
    deriv (fun d ↦ (nox * m - qv * d) / (nox - d)) 0 = (m - qv) / nox := by
  have hder : HasDerivAt (fun d ↦ (nox * m - qv * d) / (nox - d)) _ 0 :=
    (((hasDerivAt_id' _).const_mul qv).const_sub (nox * m)).fun_div ((hasDerivAt_id' _).const_sub nox) (by positivity)
  rw [hder.deriv]
  field_simp
  ring

end OxygenCoordinationInOxidesSurfaceLayer
